import Mathlib

/-!
# Electron energy loss and capture in an attachment window

An electron slows down in a polystyrene film containing a brominated aromatic sensitiser, whose molecules can capture it and release Br⁻. Energy loss is taken as continuous and deterministic, the sensitiser molecules as independently placed with uniform density n (number per volume), and capture as irreversible and the only way a free electron is removed. Within an energy window, the attachment cross section per molecule has the constant value sg, and a free electron loses energy per path length at k times its current energy. The electron enters the window with energy e2; s is the path length travelled since then, and x is a lower energy reached within the window. The probability that the electron is still free at energy x is exp(−(n·sg/k)·ln(e2/x)).
-/

open Real

namespace ElectronEnergyLossAndCaptureIn

/-- The energy e2·exp(−k·s) of the free electron changes with path length s at the rate −k times that energy. -/
theorem deriv_energy_eq_neg_k_mul_energy (k e2 s : ℝ) (hk : 0 < k) (he2 : 0 < e2) (hs : 0 < s) :
    deriv (fun s ↦ e2 * exp ((-k) * s)) s = (-k) * (e2 * exp ((-k) * s)) := by
  have hder : HasDerivAt (fun s ↦ e2 * exp ((-k) * s)) _ s :=
    ((hasDerivAt_id' _).const_mul (-k)).exp.const_mul e2
  rw [hder.deriv]
  ring

/-- The logarithm of the survival probability, −(n·sg/k)·ln(e2/x), has the derivative n·sg/(k·x) with respect to the energy x. This is the capture probability per path length of a free electron, n·sg, divided by its energy loss per path length, k·x. -/
theorem deriv_log_survival_wrt_energy (x k n sg e2 : ℝ) (hx : 0 < x) (hk : 0 < k) (hn : 0 < n) (hsg : 0 < sg) (he2 : 0 < e2) :
    deriv (fun x ↦ (-n) * sg / k * log (e2 / x)) x = n * sg / (k * x) := by
  have hder : HasDerivAt (fun x ↦ (-n) * sg / k * log (e2 / x)) _ x :=
    (((hasDerivAt_const _ e2).fun_div (hasDerivAt_id' _) (by positivity)).log (by positivity)).const_mul ((-n) * sg / k)
  rw [hder.deriv]
  field_simp
  ring

end ElectronEnergyLossAndCaptureIn
